# For trial orbitals ψM with M positive definite, leaving out the ultrasoft S keeps the Löwdin gauge exactly when ψᴴψ commutes with M

## Two bands turned by 36 degrees

Two bands from an ultrasoft calculation are to be given a starting gauge for Wannier functions. One projects trial orbitals onto the bands and takes the unitary part of the overlap matrix. Ultrasoft bands are orthonormal with respect to an overlap operator \(S\), and in general not without it, so the projection should contain \(S\). Suppose it is left out.

Let the bands be the columns of \(\psi\), and let the trial orbitals be \(g=\psi M\), with

\[
\psi=\begin{pmatrix}1&0\\0&3\end{pmatrix},\quad
S=\begin{pmatrix}1&0\\0&1/9\end{pmatrix},\quad
M=\begin{pmatrix}2&1\\1&1\end{pmatrix}.
\]

The numbers are chosen for easy arithmetic. Here \(\psi^H S\psi=1\), and \(M\) is positive definite (trace 3, determinant 1). The correct overlap is \(\psi^H S g=M\). It is already positive, so its unitary part is \(1\) and the bands stay as they are. Without \(S\), the overlap is

\[
\psi^H g=\begin{pmatrix}1&0\\0&9\end{pmatrix}M=\begin{pmatrix}2&1\\9&9\end{pmatrix}
=U\,\frac{1}{\sqrt{185}}\begin{pmatrix}94&83\\83&91\end{pmatrix},\quad
U=\frac{1}{\sqrt{185}}\begin{pmatrix}11&-8\\8&11\end{pmatrix}.
\]

The symmetric factor to the right of \(U\) in the product is positive definite, so the unitary part is \(U\), a rotation by \(\arctan(8/11)\approx 36^\circ\).

## The gauge with and without S

For an invertible overlap matrix \(A\), the Löwdin factor is \(L(A)=A(A^HA)^{-1/2}\), the unitary factor of the polar decomposition. The starting gauge is \(\psi L(A)\). Write \(G=\psi^H\psi\) for the plain Gram matrix.

If \(\psi^HS\psi=1\) and \(M\) is positive definite, then

\[
L(\psi^HS\psi M)=1,\qquad L(\psi^H\psi M)=1\iff GM=MG.
\]

More generally, let \(g=\psi WM\) with \(W\) unitary. The overlap with \(S\) gives \(W\). The plain overlap gives \(W\) exactly when \(G_W=(\psi W)^H(\psi W)\) commutes with \(M\). A single band always passes this test.

For an interface between an ultrasoft code and a Wannier construction, this says when a missing \(S\) changes the initial gauge, within a model of one k-point and trial orbitals lying in the band space.

## From the polar factor to the commutator

**Recognising the factor.** Let \(A=UP\) with \(U\) unitary and \(P\) positive and invertible. Then \(A^HA=PU^HUP=P^2\), whose positive square root is \(P\), so \(L(A)=UPP^{-1}=U\).

Conversely, let \(A\) be invertible and \(R=(A^HA)^{1/2}\). Since \((\det R)^2=|\det A|^2\neq0\), \(R\) is invertible. With \(L=AR^{-1}\),

\[
L^HA=R^{-1}A^HA=R,\qquad L^HL=L^HAR^{-1}=1.
\]

Hence, for unitary \(U\), \(L(A)=U\) exactly when \(U^HA\) is positive semidefinite. One direction is \(L^HA=R\); the other applies the first paragraph to \(A=U(U^HA)\).

**Positive products.** Let \(G\) and \(M\) be positive definite. If \(GM\) is positive semidefinite, it is Hermitian, so \(GM=(GM)^H=MG\). If they commute, \(GM\) is Hermitian. For an eigenvector \(v\) with eigenvalue \(\lambda\),

\[
(Mv)^HG(Mv)=v^HM(GMv)=\lambda\,v^HMv.
\]

The left side is non-negative and \(v^HMv>0\), so \(\lambda\ge0\).

**The bands.** If \(\psi x=0\), then \(x=\psi^HS\psi x=0\). Thus \(x^HGx=\|\psi x\|^2>0\) for \(x\ne0\), and \(G\) is positive definite. The rotated bands satisfy \((\psi W)^HS(\psi W)=W^HW=1\), so \(G_W\) is positive definite too.

With \(S\), the overlap is \(\psi^HS\psi WM=WM\), whose factor is \(W\). Without it, \(A=GWM\) is invertible and \(W^HA=G_WM\). This is positive semidefinite exactly when \(G_W\) and \(M\) commute. Setting \(W=1\) gives the first statement.

## Hermitian and invertible is not enough

It is not enough for \(M\) to be Hermitian and invertible. Take one band with \(\psi=S=1\) and \(M=-1\). Both overlaps are \(-1\), with Löwdin factor \(-1\), although \(G\) and \(M\) commute. So both displayed claims, which concern the factor \(1\), fail. Leaving out \(S\) is still harmless in this example: the two overlaps give the same factor, and \(-1\) is only a phase of the band.

## Bands and overlaps as Lean matrices

In `Matrix n m ℂ`, the finite type `n` labels an orthonormal basis, such as plane waves, and `m` labels the bands. The hypothesis `ψᴴ * S * ψ = 1` is the ultrasoft normalisation. It is all that is asked of `S`; the physical operator is also Hermitian and positive definite. `M.PosDef` includes that `M` is Hermitian, and `lowdin` is \(L\), with `CFC.sqrt` as the positive square root.

Two letters need care. `M` is not the overlap between neighbouring k-points that often bears this name, and `S` is the ultrasoft operator, not the overlap matrix of the trial orbitals.

In practice, trial orbitals usually also have a part \(r\) outside the band space, with \(\psi^HSr=0\). It drops out of the correct overlap but adds \(\psi^Hr\) to the plain one, and the hypotheses set it to zero.

```lean
import Mathlib

open Matrix
open scoped ComplexOrder MatrixOrder

namespace UltrasoftWannierGauge

variable {n m : Type*} [Fintype n] [Fintype m] [DecidableEq m]

/-- The Löwdin (unitary polar) factor `A (Aᴴ A)^(-1/2)` of an invertible overlap matrix `A`. -/
noncomputable def lowdin (A : Matrix m m ℂ) : Matrix m m ℂ :=
  A * (CFC.sqrt (Aᴴ * A))⁻¹

/-- If an overlap matrix is a unitary `U` times a positive invertible matrix `P`, its Löwdin
factor is `U`. -/
theorem lowdin_mul {U P : Matrix m m ℂ} (hU : Uᴴ * U = 1) (hP : P.PosSemidef)
    (hdet : IsUnit P.det) : lowdin (U * P) = U := by
  -- the unitary drops out of the squared modulus
  have h : (U * P)ᴴ * (U * P) = P * P := by
    rw [conjTranspose_mul, hP.isHermitian.eq, Matrix.mul_assoc, ← Matrix.mul_assoc Uᴴ, hU,
      Matrix.one_mul]
  rw [lowdin, h, CFC.sqrt_mul_self P (Matrix.nonneg_iff_posSemidef.mpr hP), Matrix.mul_assoc,
    Matrix.mul_nonsing_inv P hdet, Matrix.mul_one]

/-- The Löwdin factor of an invertible overlap matrix is unitary, and removing it from the
overlap leaves a positive semidefinite matrix. -/
theorem lowdin_polar {A : Matrix m m ℂ} (hA : IsUnit A.det) :
    (lowdin A)ᴴ * lowdin A = 1 ∧ ((lowdin A)ᴴ * A).PosSemidef := by
  obtain ⟨R, hRdef⟩ : ∃ R, R = CFC.sqrt (Aᴴ * A) := ⟨_, rfl⟩
  have hR : R.PosSemidef := by
    rw [hRdef]
    exact Matrix.nonneg_iff_posSemidef.mp (CFC.sqrt_nonneg _)
  have hRR : R * R = Aᴴ * A := by
    rw [hRdef]
    exact CFC.sqrt_mul_sqrt_self _
      (Matrix.nonneg_iff_posSemidef.mpr (posSemidef_conjTranspose_mul_self A))
  have hdet : IsUnit R.det := by
    have h : IsUnit (R.det * R.det) := by
      rw [← det_mul, hRR, det_mul, det_conjTranspose]
      exact hA.star.mul hA
    exact isUnit_of_mul_isUnit_left h
  -- removing the factor leaves the square root itself
  have hrem : (lowdin A)ᴴ * A = R := by
    rw [lowdin, ← hRdef, conjTranspose_mul, conjTranspose_nonsing_inv, hR.isHermitian.eq,
      Matrix.mul_assoc, ← hRR, ← Matrix.mul_assoc, Matrix.nonsing_inv_mul R hdet,
      Matrix.one_mul]
  refine ⟨?_, hrem ▸ hR⟩
  calc (lowdin A)ᴴ * lowdin A = (lowdin A)ᴴ * A * R⁻¹ := by
        rw [Matrix.mul_assoc, hRdef, ← lowdin]
    _ = 1 := by rw [hrem, Matrix.mul_nonsing_inv R hdet]

/-- A unitary `U` is the Löwdin factor of an invertible overlap matrix `A` exactly when
`Uᴴ A` is positive semidefinite. -/
theorem lowdin_eq_iff {A U : Matrix m m ℂ} (hA : IsUnit A.det) (hU : Uᴴ * U = 1) :
    lowdin A = U ↔ (Uᴴ * A).PosSemidef := by
  constructor
  · intro h
    rw [← h]
    exact (lowdin_polar hA).2
  · intro h
    have hdet : IsUnit (Uᴴ * A).det := by
      rw [det_mul]
      exact (Matrix.isUnit_det_of_right_inverse hU).mul hA
    have key := lowdin_mul hU h hdet
    rwa [← Matrix.mul_assoc, mul_eq_one_comm.mp hU, Matrix.one_mul] at key

/-- The product of two positive definite matrices is positive semidefinite exactly when they
commute. -/
theorem posSemidef_mul_iff {G M : Matrix m m ℂ} (hG : G.PosDef) (hM : M.PosDef) :
    (G * M).PosSemidef ↔ G * M = M * G := by
  constructor
  · intro h
    have h' := h.isHermitian.eq
    rw [conjTranspose_mul, hG.isHermitian.eq, hM.isHermitian.eq] at h'
    exact h'.symm
  · intro h
    have hH : (G * M).IsHermitian := by
      rw [Matrix.IsHermitian, conjTranspose_mul, hG.isHermitian.eq, hM.isHermitian.eq]
      exact h.symm
    rw [hH.posSemidef_iff_eigenvalues_nonneg]
    intro i
    obtain ⟨v, hvdef⟩ : ∃ v : m → ℂ, v = (hH.eigenvectorBasis i).ofLp := ⟨_, rfl⟩
    have ev : (G * M) *ᵥ v = hH.eigenvalues i • v := by
      rw [hvdef]
      exact hH.mulVec_eigenvectorBasis i
    have hv : v ≠ 0 := by
      intro h0
      apply hH.eigenvectorBasis.orthonormal.ne_zero i
      ext j
      exact congrFun (hvdef.symm.trans h0) j
    -- the eigenvalue is a ratio of two positive expectation values
    have key : star (M *ᵥ v) ⬝ᵥ (G *ᵥ (M *ᵥ v))
        = hH.eigenvalues i • (star v ⬝ᵥ (M *ᵥ v)) := by
      rw [mulVec_mulVec, ev, star_mulVec, hM.isHermitian.eq, dotProduct_smul,
        ← dotProduct_mulVec]
    have h1 := (Complex.le_def.mp (hG.posSemidef.dotProduct_mulVec_nonneg (M *ᵥ v))).1
    have h2 := (Complex.lt_def.mp (hM.dotProduct_mulVec_pos hv)).1
    rw [key, Complex.smul_re, smul_eq_mul, Complex.zero_re] at h1
    rw [Complex.zero_re] at h2
    have h3 : 0 ≤ hH.eigenvalues i := by
      by_contra hneg
      exact absurd h1 (not_le_of_gt (mul_neg_of_neg_of_pos (lt_of_not_ge hneg) h2))
    exact h3

/-- Bands normalised with an overlap operator `S` have a positive definite plain Gram matrix. -/
theorem gram_posDef {ψ : Matrix n m ℂ} {S : Matrix n n ℂ} (hψ : ψᴴ * S * ψ = 1) :
    (ψᴴ * ψ).PosDef := by
  apply Matrix.PosDef.conjTranspose_mul_self
  intro x y hxy
  have h := congrArg (fun z => (ψᴴ * S) *ᵥ z) hxy
  simpa only [mulVec_mulVec, hψ, one_mulVec] using h

/-- For trial orbitals `ψ W M`, with `ψᴴ S ψ = 1`, `W` unitary and `M` positive definite, the
overlap with `S` has Löwdin factor `W`. The overlap without `S` has the same factor exactly when
the plain Gram matrix of the rotated bands `ψ W` commutes with `M`. -/
theorem lowdin_gauge {ψ : Matrix n m ℂ} {S : Matrix n n ℂ} {W M : Matrix m m ℂ}
    (hψ : ψᴴ * S * ψ = 1) (hW : Wᴴ * W = 1) (hM : M.PosDef) :
    lowdin (ψᴴ * S * (ψ * W * M)) = W ∧
    (lowdin (ψᴴ * (ψ * W * M)) = W ↔
      (ψ * W)ᴴ * (ψ * W) * M = M * ((ψ * W)ᴴ * (ψ * W))) := by
  have hMdet : IsUnit M.det := (Matrix.isUnit_iff_isUnit_det M).mp hM.isUnit
  constructor
  · have h : ψᴴ * S * (ψ * W * M) = W * M := by
      rw [Matrix.mul_assoc ψ, ← Matrix.mul_assoc (ψᴴ * S), hψ, Matrix.one_mul]
    rw [h]
    exact lowdin_mul hW hM.posSemidef hMdet
  · -- the rotated bands are normalised with S as well
    have hψW : (ψ * W)ᴴ * S * (ψ * W) = 1 := by
      calc (ψ * W)ᴴ * S * (ψ * W) = Wᴴ * (ψᴴ * S * ψ) * W := by
            simp only [conjTranspose_mul, Matrix.mul_assoc]
        _ = 1 := by rw [hψ, Matrix.mul_one, hW]
    have hdet : IsUnit (ψᴴ * (ψ * W * M)).det := by
      have h : ψᴴ * (ψ * W * M) = ψᴴ * ψ * (W * M) := by simp only [Matrix.mul_assoc]
      rw [h, det_mul, det_mul]
      exact ((Matrix.isUnit_iff_isUnit_det _).mp (gram_posDef hψ).isUnit).mul
        ((Matrix.isUnit_det_of_left_inverse hW).mul hMdet)
    have h : Wᴴ * (ψᴴ * (ψ * W * M)) = (ψ * W)ᴴ * (ψ * W) * M := by
      simp only [conjTranspose_mul, Matrix.mul_assoc]
    rw [lowdin_eq_iff hdet hW, h]
    exact posSemidef_mul_iff (gram_posDef hψW) hM

/-- For trial orbitals `ψ M`, with `ψᴴ S ψ = 1` and `M` positive definite, the overlap with `S`
has Löwdin factor `1`; the overlap without `S` has it exactly when `ψᴴ ψ` commutes with `M`. -/
theorem lowdin_starting_gauge {ψ : Matrix n m ℂ} {S : Matrix n n ℂ} {M : Matrix m m ℂ}
    (hψ : ψᴴ * S * ψ = 1) (hM : M.PosDef) :
    lowdin (ψᴴ * S * (ψ * M)) = 1 ∧
    (lowdin (ψᴴ * (ψ * M)) = 1 ↔ ψᴴ * ψ * M = M * (ψᴴ * ψ)) := by
  have h := lowdin_gauge (W := 1) hψ (by rw [conjTranspose_one, Matrix.one_mul]) hM
  rwa [Matrix.mul_one] at h

/-- Two bands `diag(1, 3)`, normalised with `S = diag(1, 1/9)`, and a positive definite `M` for
which the overlap without `S` has a Löwdin factor different from `1`. -/
theorem lowdin_starting_gauge_witness :
    let ψ : Matrix (Fin 2) (Fin 2) ℂ := !![1, 0; 0, 3]
    let S : Matrix (Fin 2) (Fin 2) ℂ := !![1, 0; 0, 1 / 9]
    let M : Matrix (Fin 2) (Fin 2) ℂ := !![2, 1; 1, 1]
    ψᴴ * S * ψ = 1 ∧ M.PosDef ∧ lowdin (ψᴴ * (ψ * M)) ≠ 1 := by
  intro ψ S M
  have hψH : ψᴴ = !![1, 0; 0, 3] := by
    ext i j
    fin_cases i <;> fin_cases j <;> simp [ψ]
  have hψ : ψᴴ * S * ψ = 1 := by
    rw [hψH]
    ext i j
    fin_cases i <;> fin_cases j <;> norm_num [ψ, S, Matrix.mul_apply, Fin.sum_univ_succ]
  -- M is itself the Gram matrix of two independent vectors
  have hB : (!![1, 0; 1, 1] : Matrix (Fin 2) (Fin 2) ℂ)ᴴ = !![1, 1; 0, 1] := by
    ext i j
    fin_cases i <;> fin_cases j <;> simp
  have hBS : (!![1, 0; 1, 1] : Matrix (Fin 2) (Fin 2) ℂ)ᴴ * !![2, -1; -1, 1]
      * !![1, 0; 1, 1] = 1 := by
    rw [hB]
    ext i j
    fin_cases i <;> fin_cases j <;> norm_num [Matrix.mul_apply, Fin.sum_univ_succ]
  have hBM : (!![1, 1; 0, 1] : Matrix (Fin 2) (Fin 2) ℂ) * !![1, 0; 1, 1] = M := by
    ext i j
    fin_cases i <;> fin_cases j <;> norm_num [M, Matrix.mul_apply, Fin.sum_univ_succ]
  have hM : M.PosDef := by
    have h := gram_posDef hBS
    rwa [hB, hBM] at h
  refine ⟨hψ, hM, fun h => ?_⟩
  -- the off-diagonal entries of the two products differ
  have hc := (lowdin_starting_gauge hψ hM).2.mp h
  rw [hψH] at hc
  have h01 := congrFun (congrFun hc 0) 1
  norm_num [ψ, M, Matrix.mul_apply, Fin.sum_univ_succ] at h01

end UltrasoftWannierGauge
```

```lean
#print axioms UltrasoftWannierGauge.lowdin_starting_gauge
```

```
'UltrasoftWannierGauge.lowdin_starting_gauge' depends on axioms: [propext, Classical.choice, Quot.sound]
```

## Polar factors, eigenvectors and the two-band example in Lean

`lowdin_mul` is the calculation for \(A=UP\): `h` removes the unitary from \(A^HA\), and `CFC.sqrt_mul_self` takes the root of \(P^2\). `lowdin_polar` names the root `R`, shows that its determinant is invertible, and proves \(L^HA=R\) as `hrem`; unitarity follows. `lowdin_eq_iff` combines the two lemmas into the positivity criterion.

In `posSemidef_mul_iff`, the forward direction compares \(GM\) with its adjoint. The reverse direction reduces positivity to the eigenvalues. There `key` is the displayed eigenvector identity, and a negative eigenvalue would contradict the signs in `h1` and `h2`.

`gram_posDef` obtains positivity from the injectivity of \(\psi\), by applying \(\psi^HS\) to \(\psi x=\psi y\). `lowdin_gauge` then treats the two overlaps in turn: the first simplifies to \(WM\), the second passes through the criterion to the commutator. `lowdin_starting_gauge` sets `W := 1`.

`lowdin_starting_gauge_witness` uses the opening matrices. It gets `M.PosDef` by writing \(M=B^HB\) and using `gram_posDef` again, with \(B\) in the role of the bands. If the plain factor were \(1\), \(GM\) and \(MG\) would agree, but their entries at row 0, column 1 are 1 and 9. The theorem states only that the factor differs from \(1\); the angle comes from the arithmetic at the start.
